import Mathlib

/-!
# Capillary rise of a melt in a narrow slot: front speed and slot width

A melt rises by capillarity from a fixed-level pool into a narrow vertical slot of width w, breadth Ls and height Hs. The melt is incompressible and Newtonian, with density rhos and dynamic viscosity mus; gs is gravitational acceleration. The flow is laminar and parallel, without slip or inertia. The front stands at height hh above the pool and moves at speed vs. Ss is the free energy released per unit wall area wetted, equal to γ cos θ (surface tension γ, constant contact angle θ). Fs = 2·Ss − rhos·gs·w·hh is the free energy released per unit rise and breadth. The reduced width sr is w divided by 2·Ss/(rhos·gs·Hs), the greatest width holding a full column at rest. Taken as given are the column's free energy, its least dissipation rate 12·mus·Ls·hh·vs²/w, and the force-balance front speed w²·(2·Ss/w − rhos·gs·hh)/(12·mus·hh).
-/

open Real

namespace CapillaryRiseOfAMeltIn

/-- In a slot of width Ss/(rhos·gs·Hs), half the greatest width that holds a full column, the front speed at the top is Ss²/(12·mus·rhos·gs·Hs²). -/
theorem arrival_speed_at_half_limiting_width (Hs mus rhos gs Ss : ℝ) (hHs : 0 < Hs) (hmus : 0 < mus) (hrhos : 0 < rhos) (hgs : 0 < gs)
    (hSs : 0 < Ss) :
    (Ss / (rhos * gs * Hs)) ^ 2 * (2 * Ss / (Ss / (rhos * gs * Hs)) - rhos * gs * Hs) / (12 * mus * Hs) = Ss ^ 2 / (12 * mus * rhos * gs * Hs ^ 2) := by
  field_simp
  ring

/-- At reduced width sr, the front speed at the top is 4·sr·(1 − sr) times Ss²/(12·mus·rhos·gs·Hs²), its value at sr = 1/2. -/
theorem arrival_speed_in_reduced_width (Hs mus rhos gs Ss sr : ℝ) (hHs : 0 < Hs) (hmus : 0 < mus) (hrhos : 0 < rhos)
    (hgs : 0 < gs) (hSs : 0 < Ss) (hsr : 0 < sr) :
    (2 * sr * Ss / (rhos * gs * Hs)) ^ 2 * (2 * Ss / (2 * sr * Ss / (rhos * gs * Hs)) - rhos * gs * Hs) / (12 * mus * Hs) = 4 * sr * (1 - sr) * Ss ^ 2 / (12 * mus * rhos * gs * Hs ^ 2) := by
  field_simp
  ring

/-- The column's free energy, the gravitational term Ls·rhos·gs·w·hh²/2 plus the wetting term −2·Ls·Ss·hh, has derivative −Ls·(2·Ss − rhos·gs·w·hh) with respect to the front height hh. -/
theorem free_energy_derivative_in_front_height (w hh rhos gs Ss Ls : ℝ) (hw : 0 < w) (hhh : 0 < hh) (hrhos : 0 < rhos) (hgs : 0 < gs)
    (hSs : 0 < Ss) (hLs : 0 < Ls) :
    deriv (fun hh ↦ Ls * (rhos * gs * w * hh ^ 2 / 2 - 2 * Ss * hh)) hh = (-Ls) * (2 * Ss - rhos * gs * w * hh) := by
  have hder : HasDerivAt (fun hh ↦ Ls * (rhos * gs * w * hh ^ 2 / 2 - 2 * Ss * hh)) _ hh :=
    (((((hasDerivAt_id' _).fun_pow 2).const_mul (rhos * gs * w)).div_const 2).fun_sub ((hasDerivAt_id' _).const_mul (2 * Ss))).const_mul Ls
  rw [hder.deriv]
  ring

/-- The rate of change of free energy, −Ls·Fs·vs, plus half the least dissipation rate equals 6·mus·Ls·hh/w times the square of vs − w·Fs/(12·mus·hh), minus the term Ls·w·Fs²/(24·mus·hh), which does not contain vs. -/
theorem rayleigh_function_completed_square (w hh mus Ls vs Fs : ℝ) (hw : 0 < w) (hhh : 0 < hh) (hmus : 0 < mus) (hLs : 0 < Ls)
    (hvs : 0 < vs) (hFs : 0 < Fs) :
    (-Ls) * Fs * vs + 6 * mus * Ls * hh * vs ^ 2 / w = 6 * mus * Ls * hh / w * (vs - w * Fs / (12 * mus * hh)) ^ 2 - Ls * w * Fs ^ 2 / (24 * mus * hh) := by
  field_simp
  ring

/-- The front speed from the energy argument, w·Fs/(12·mus·hh) with Fs written out as 2·Ss − rhos·gs·w·hh, equals the force-balance front speed. -/
theorem energy_speed_eq_force_balance_speed (w hh mus rhos gs Ss : ℝ) (hw : 0 < w) (hhh : 0 < hh) (hmus : 0 < mus) (hrhos : 0 < rhos)
    (hgs : 0 < gs) (hSs : 0 < Ss) :
    w * (2 * Ss - rhos * gs * w * hh) / (12 * mus * hh) = w ^ 2 * (2 * Ss / w - rhos * gs * hh) / (12 * mus * hh) := by
  field_simp

/-- The front speed at the top equals (Ss² − (A − Ss)²)/(12·mus·rhos·gs·Hs²), where A = rhos·gs·w·Hs is the energy spent there on lifting melt per unit rise and breadth. -/
theorem arrival_speed_in_lifting_energy (w Hs mus rhos gs Ss : ℝ) (hw : 0 < w) (hHs : 0 < Hs) (hmus : 0 < mus) (hrhos : 0 < rhos)
    (hgs : 0 < gs) (hSs : 0 < Ss) :
    w * (2 * Ss - rhos * gs * w * Hs) / (12 * mus * Hs) = (Ss ^ 2 - (rhos * gs * w * Hs - Ss) ^ 2) / (12 * mus * rhos * gs * Hs ^ 2) := by
  field_simp
  ring

/-- At the force-balance front speed, the power that lifts the melt plus the viscous dissipation rate in the column equals the capillary power, 2·Ls·Ss times that speed. -/
theorem lifting_power_plus_dissipation_eq_capillary_power (w hh mus rhos gs Ss Ls : ℝ) (hw : 0 < w) (hhh : 0 < hh) (hmus : 0 < mus)
    (hrhos : 0 < rhos) (hgs : 0 < gs) (hSs : 0 < Ss) (hLs : 0 < Ls) :
    rhos * gs * Ls * w * hh * (w ^ 2 * (2 * Ss / w - rhos * gs * hh) / (12 * mus * hh)) + 12 * mus * Ls * hh * (w ^ 2 * (2 * Ss / w - rhos * gs * hh) / (12 * mus * hh)) ^ 2 / w = 2 * Ls * Ss * w ^ 2 * (2 * Ss / w - rhos * gs * hh) / (12 * mus * hh) := by
  field_simp
  ring

/-- For the force-balance front speed v at reduced width sr, the ratio of the neglected inertial term to the viscous term, −rhos·w²/(12·mus) times the derivative of v with respect to hh, equals 8·sr³·(Hs/hh)²·Ss⁴/(72·mus²·rhos²·gs³·Hs⁵). -/
theorem inertia_ratio_in_reduced_width (hh Hs mus rhos gs Ss sr : ℝ) (hhh : 0 < hh) (hHs : 0 < Hs) (hmus : 0 < mus)
    (hrhos : 0 < rhos) (hgs : 0 < gs) (hSs : 0 < Ss) (hsr : 0 < sr) :
    (-rhos) * (2 * sr * Ss / (rhos * gs * Hs)) ^ 2 / (12 * mus) * deriv (fun hh ↦ (2 * sr * Ss / (rhos * gs * Hs)) ^ 2 * (2 * Ss / (2 * sr * Ss / (rhos * gs * Hs)) - rhos * gs * hh) / (12 * mus * hh)) hh = 8 * sr ^ 3 * (Hs / hh) ^ 2 * Ss ^ 4 / (72 * mus ^ 2 * rhos ^ 2 * gs ^ 3 * Hs ^ 5) := by
  have hder : HasDerivAt (fun hh ↦ (2 * sr * Ss / (rhos * gs * Hs)) ^ 2 * (2 * Ss / (2 * sr * Ss / (rhos * gs * Hs)) - rhos * gs * hh) / (12 * mus * hh)) _ hh :=
    ((((hasDerivAt_id' _).const_mul (rhos * gs)).const_sub (2 * Ss / (2 * sr * Ss / (rhos * gs * Hs)))).const_mul ((2 * sr * Ss / (rhos * gs * Hs)) ^ 2)).fun_div ((hasDerivAt_id' _).const_mul (12 * mus)) (by positivity)
  rw [hder.deriv]
  field_simp
  ring

end CapillaryRiseOfAMeltIn
